import Mathlib

/-!
# Electron counting for a sulfur monolayer on In-terminated InP(001)

A neutral sulfur monolayer on In-terminated InP(001) consists of bridging atoms and S–S dimers, with one S atom per surface In atom and no charge exchanged with the bulk. Each S atom keeps 7/2 independent electrons for two orthonormal sp³ hybrids, decoupled from the In–S bonds. Hybrids on one atom are coupled by −D, where D is a quarter of the sulfur p–s orbital energy difference; facing hybrids in a dimer are coupled by −t. Measured from the hybrid energy, the bridging levels are ±D and the dimer levels are −t/2 ± r and t/2 ± r, with r = √(t²/4 + D²). The fraction of S atoms in dimers is f. For f < 1/2 there are 1/2 − f holes per S atom in the upper bridging levels, which can hold 2(1 − f) electrons per S atom.
-/

open Real

namespace ElectronCountingForASulfurMonolayer

/-- For positive t and D, the square of D + t/2 (the upper bridging level measured from −t/2) exceeds r² = t²/4 + D² (the square of the dimer level −t/2 + r measured from the same point) by D·t. -/
theorem bridging_dimer_level_comparison_difference_of_squares (t D : ℝ) (ht : 0 < t) (hD : 0 < D) :
    (D + t / 2) ^ 2 - (t ^ 2 / 4 + D ^ 2) = D * t := by
  ring

/-- For f > 0 and f ≠ 1, the expression 1 − (1/2 − f)/(2(1 − f)), which for f < 1/2 is the occupied share of the upper bridging levels, equals (3 − 2f)/(4(1 − f)). -/
theorem occupied_share_of_upper_bridging_levels (f : ℝ) (hf : 0 < f) (hne : 2 * (1 - f) ≠ 0) (hne1 : 4 * (1 - f) ≠ 0) :
    1 - (1 / 2 - f) / (2 * (1 - f)) = (3 - 2 * f) / (4 * (1 - f)) := by
  grind

end ElectronCountingForASulfurMonolayer
